import Mathlib

/-!
# Two derivatives for the Wigner rotation matrices: a J_z eigenvalue and the character kernel

The Wigner matrices of spin j describe how SU(2) acts on homogeneous polynomials of degree 2j in two variables x1 and x2, here taken real and positive. With ħ = 1, the angular momentum about z is J_z = (x1 ∂/∂x1 − x2 ∂/∂x2)/2. The symbol ehalf is the basis polynomial x1²·x2/√2, with j = 3/2 and m = 1/2.

An element of SU(2) has eigenvalues exp(∓i·th), where th is its angular distance from the identity, and characters χʲ = sin((2j+1)·th)/sin(th). Completeness of the Wigner matrices is derived from the kernel Σ (2j+1) t²ʲ χʲ/(16π²), summed over j = 0, 1/2, 1, …, with a damping parameter 0 ≤ t < 1. Write Qt = 1 − 2t·cos(th) + t². The geometric series Σ t²ʲ⁺¹ χʲ = t/Qt is taken as given; its derivative with respect to t is 16π² times the kernel.
-/

open Real

namespace TwoDerivativesForTheWignerRotation

/-- For positive x1 and x2, applying J_z to the basis polynomial ehalf = x1²·x2/√2 gives one half times that polynomial. -/
theorem jz_eigenvalue_one_half_for_spin_three_halves (x1 x2 ehalf : ℝ) (hx1 : 0 < x1) (hx2 : 0 < x2) (eehalf : ehalf = x1 ^ 2 * x2 / √2) :
    (x1 * deriv (fun x1 ↦ x1 ^ 2 * x2 / √2) x1 - x2 * deriv (fun x2 ↦ x1 ^ 2 * x2 / √2) x2) / 2 = ehalf / 2 := by
  subst eehalf
  have hder1 : HasDerivAt (fun x1 ↦ x1 ^ 2 * x2 / √2) _ x1 :=
    (((hasDerivAt_id' _).fun_pow 2).mul_const x2).div_const (√2)
  have hder2 : HasDerivAt (fun x2 ↦ x1 ^ 2 * x2 / √2) _ x2 :=
    ((hasDerivAt_id' _).const_mul (x1 ^ 2)).div_const (√2)
  rw [hder1.deriv, hder2.deriv]
  ring

/-- For positive th and t with Qt = 1 − 2t·cos(th) + t² nonzero, the derivative of t/Qt with respect to t at fixed th equals (1 − t²)/Qt². -/
theorem derivative_of_character_generating_function (th t Qt : ℝ) (hth : 0 < th) (ht : 0 < t) (hne : 1 - 2 * t * cos th + t ^ 2 ≠ 0)
    (hne1 : Qt ^ 2 ≠ 0) (eQt : Qt = 1 - 2 * t * cos th + t ^ 2) :
    deriv (fun t ↦ t / (1 - 2 * t * cos th + t ^ 2)) t = (1 - t ^ 2) / Qt ^ 2 := by
  subst eQt
  have hder : HasDerivAt (fun t ↦ t / (1 - 2 * t * cos th + t ^ 2)) _ t :=
    (hasDerivAt_id' _).fun_div (((((hasDerivAt_id' _).const_mul 2).mul_const (cos th)).const_sub 1).fun_add ((hasDerivAt_id' _).fun_pow 2)) hne
  rw [hder.deriv]
  ring

end TwoDerivativesForTheWignerRotation
